import Mathlib

/-!
# Delayed correction of defect density: derivatives of the gain along the characteristic roots

An excess defect density x is corrected at a rate proportional to an inspection result one cycle time old: dx/dt = −k·x(t − T), with constant gain k > 0 and constant cycle time T > 0. Modes exp(z·t/T) satisfy the characteristic equation z + kT·exp(−z) = 0.

For a real root z = −r, the variable r > 0 is the mode's decay rate multiplied by T, and kT = r·exp(−r).

For a complex root, the variable th > 0 is the imaginary part of z, that is, the mode's angular frequency multiplied by T. Such a root requires sin(th) > 0, has real part −th·cot(th), and satisfies kT = G(th), where G(th) = (th/sin(th))·exp(−th·cot(th)). Hence ln G(th) = ln(th/sin(th)) − th·cot(th). The theorems give the derivatives of r·exp(−r) and of ln G(th).
-/

open Real

namespace DelayedCorrectionOfDefectDensityDerivatives

/-- For r > 0, the dimensionless gain kT = r·exp(−r) at which −r is a characteristic root has derivative (1 − r)·exp(−r) with respect to r. -/
theorem deriv_gain_along_real_roots (r : ℝ) (hr : 0 < r) :
    deriv (fun r ↦ r * exp (-r)) r = (1 - r) * exp (-r) := by
  have hder : HasDerivAt (fun r ↦ r * exp (-r)) _ r :=
    (hasDerivAt_id' _).fun_mul (hasDerivAt_id' _).fun_neg.exp
  rw [hder.deriv]
  ring

/-- For th > 0 with sin(th) ≠ 0, the derivative of log(th/sin(th)) − th·cot(th) with respect to th is ((1 − th·cot(th))² + th²)/th. Where sin(th) > 0, the function differentiated is ln G(th), the logarithm of the dimensionless gain kT at which a characteristic root has imaginary part th. -/
theorem deriv_log_gain_along_complex_roots (th : ℝ) (hth : 0 < th) (hne : sin th ≠ 0) :
    deriv (fun th ↦ log (th / sin th) - th * cos th / sin th) th = ((1 - th * cos th / sin th) ^ 2 + th ^ 2) / th := by
  have hder : HasDerivAt (fun th ↦ log (th / sin th) - th * cos th / sin th) _ th :=
    (((hasDerivAt_id' _).fun_div (hasDerivAt_id' _).sin hne).log (by positivity)).fun_sub (((hasDerivAt_id' _).fun_mul (hasDerivAt_id' _).cos).fun_div (hasDerivAt_id' _).sin hne)
  rw [hder.deriv]
  field_simp
  ring

end DelayedCorrectionOfDefectDensityDerivatives
